import Mathlib

/-!
# Random telegraph noise: relaxation, variance and the Machlup spectrum

A tunnel junction's current jumps by ΔI between states 1 and 2, with independent, exponentially distributed dwell times of means t1 and t2. P1 and P2 are the stationary probabilities, lam = 1/t1 + 1/t2 is the relaxation rate, and p0 and psol are the probabilities of state 1 at times 0 and t. vr is the current's variance and Mach its one-sided Machlup spectrum at angular frequency w = 2πf, both divided by ΔI². z is the Laplace variable. u and v are positive real stand-ins for the dwell times' complex characteristic functions, which arise when Fourier transforming the jump sequence. In the corner frequency theorem alone, t1 is the geometric mean τ₀ of the mean dwell times τ₀·exp(x) and τ₀·exp(−x). There x = μB/kT, with free-layer moment μ, field B and thermal energy kT.
-/

open Real

namespace RandomTelegraphNoiseRelaxationVarianceAnd

/-- The probability psol = P1 + (p0 − P1)·exp(−lam·t), which relaxes at the sum of the two rates, satisfies the master equation: its time derivative is −psol/t1 + (1 − psol)/t2. -/
theorem exponential_relaxation_solves_master_equation (t1 t2 t p0 P1 lam psol : ℝ) (ht1 : 0 < t1) (ht2 : 0 < t2) (ht : 0 < t) (hp0 : 0 < p0)
    (eP1 : P1 = t1 / (t1 + t2)) (elam : lam = 1 / t1 + 1 / t2)
    (epsol : psol = P1 + (p0 - P1) * exp ((-lam) * t)) :
    deriv (fun t ↦ t1 / (t1 + t2) + (p0 - t1 / (t1 + t2)) * exp ((-(1 / t1 + 1 / t2)) * t)) t = (-psol) / t1 + (1 - psol) / t2 := by
  subst epsol elam eP1
  have hder : HasDerivAt (fun t ↦ t1 / (t1 + t2) + (p0 - t1 / (t1 + t2)) * exp ((-(1 / t1 + 1 / t2)) * t)) _ t :=
    (((hasDerivAt_id' _).const_mul (-(1 / t1 + 1 / t2))).exp.const_mul (p0 - t1 / (t1 + t2))).const_add (t1 / (t1 + t2))
  rw [hder.deriv]
  field_simp
  ring

/-- The scaled variance vr = t1·t2/(t1 + t2)² equals the relaxation time 1/lam divided by the mean cycle time t1 + t2. -/
theorem variance_eq_relaxation_time_div_cycle_time (t1 t2 lam vr : ℝ) (ht1 : 0 < t1) (ht2 : 0 < t2) (elam : lam = 1 / t1 + 1 / t2)
    (evr : vr = t1 * t2 / (t1 + t2) ^ 2) :
    vr = 1 / lam / (t1 + t2) := by
  subst evr elam
  field_simp
  ring

/-- Subtracting P1² from P1·(P1 + P2·exp(−lam·t)), the expression for the probability of state 1 at both ends of a lag t > 0, gives the correlation vr·exp(−lam·t). -/
theorem correlation_eq_variance_mul_exponential_decay (t1 t2 t P1 P2 lam vr : ℝ) (ht1 : 0 < t1) (ht2 : 0 < t2) (ht : 0 < t)
    (eP1 : P1 = t1 / (t1 + t2)) (eP2 : P2 = t2 / (t1 + t2)) (elam : lam = 1 / t1 + 1 / t2)
    (evr : vr = t1 * t2 / (t1 + t2) ^ 2) :
    P1 * (P1 + P2 * exp ((-lam) * t)) - P1 ^ 2 = vr * exp ((-lam) * t) := by
  subst evr elam eP2 eP1
  field_simp
  ring

/-- The Lorentzian 4·vr·τ/(1 + w²τ²) with τ = 1/lam equals the Machlup expression 4/[(t1 + t2)(lam² + w²)]. -/
theorem lorentzian_eq_machlup_formula (t1 t2 w lam Mach vr : ℝ) (ht1 : 0 < t1) (ht2 : 0 < t2) (hw : 0 < w)
    (elam : lam = 1 / t1 + 1 / t2) (eMach : Mach = 4 / ((t1 + t2) * (lam ^ 2 + w ^ 2)))
    (evr : vr = t1 * t2 / (t1 + t2) ^ 2) :
    4 * vr * (1 / lam) / (1 + w ^ 2 / lam ^ 2) = Mach := by
  subst evr eMach elam
  field_simp
  ring

/-- For the stationary probabilities P1 = t1/(t1 + t2) and P2 = t2/(t1 + t2), the probability fluxes P1/t1 and P2/t2 in the two directions are equal. -/
theorem stationary_fluxes_balance (t1 t2 P1 P2 : ℝ) (ht1 : 0 < t1) (ht2 : 0 < t2) (eP1 : P1 = t1 / (t1 + t2))
    (eP2 : P2 = t2 / (t1 + t2)) :
    P1 / t1 = P2 / t2 := by
  subst eP2 eP1
  field_simp

/-- Weighting the squared deviations from the mean current (P2² in state 1 and P1² in state 2, in units of ΔI²) by the time fractions P1 and P2 gives vr. -/
theorem variance_from_time_fractions (t1 t2 P1 P2 vr : ℝ) (ht1 : 0 < t1) (ht2 : 0 < t2) (eP1 : P1 = t1 / (t1 + t2))
    (eP2 : P2 = t2 / (t1 + t2)) (evr : vr = t1 * t2 / (t1 + t2) ^ 2) :
    P1 * P2 ^ 2 + P2 * P1 ^ 2 = vr := by
  subst evr eP2 eP1
  field_simp
  ring

/-- For positive real u and v with uv ≠ 1, adding 1 to the closed forms −u(1 − v)/(1 − uv) and −v(1 − u)/(1 − uv) of the two series over later jumps gives G = (1 − u)(1 − v)/(1 − uv). -/
theorem jump_pair_sum_factorizes (u v : ℝ) (hu : 0 < u) (hv : 0 < v) (hne : 1 - u * v ≠ 0) :
    1 - u * (1 - v) / (1 - u * v) - v * (1 - u) / (1 - u * v) = (1 - u) * (1 - v) / (1 - u * v) := by
  field_simp
  ring

/-- For positive real u and v, both different from 1, the expression (1 − uv)/[(1 − u)(1 − v)] for 1/G separates into 1/(1 − u) + 1/(1 − v) − 1. -/
theorem reciprocal_jump_pair_sum_separates_states (u v : ℝ) (hu : 0 < u) (hv : 0 < v) (hne : 1 - u ≠ 0) (hne1 : 1 - v ≠ 0)
    (hne2 : (1 - u) * (1 - v) ≠ 0) :
    1 / (1 - u) + 1 / (1 - v) - 1 = (1 - u * v) / ((1 - u) * (1 - v)) := by
  field_simp
  ring

/-- For z > 0, the expression (z + 1/t2)/[z(z + lam)] for the Laplace transform of the probability of state 1, after a start in that state, has the partial fractions P1/z + P2/(z + lam). -/
theorem occupation_laplace_transform_partial_fractions (t1 t2 z P1 P2 lam : ℝ) (ht1 : 0 < t1) (ht2 : 0 < t2) (hz : 0 < z)
    (eP1 : P1 = t1 / (t1 + t2)) (eP2 : P2 = t2 / (t1 + t2)) (elam : lam = 1 / t1 + 1 / t2) :
    (z + 1 / t2) / (z * (z + lam)) = P1 / z + P2 / (z + lam) := by
  subst elam eP2 eP1
  field_simp
  ring

/-- With t1 standing for τ₀, the corner frequency (exp(−x) + exp(x))/(2πτ₀), the sum of the two rates in the field divided by 2π, equals cosh(x)/(πτ₀). -/
theorem corner_frequency_in_field_eq_cosh (t1 x : ℝ) (ht1 : 0 < t1) :
    (exp (-x) + exp x) / (2 * π * t1) = cosh x / (π * t1) := by
  simp only [Real.sinh_eq, Real.cosh_eq, Real.tanh_eq_sinh_div_cosh]
  field_simp
  ring

end RandomTelegraphNoiseRelaxationVarianceAnd
